import Mathlib

/-!
# Kramers–Kronig Relation: Kernel Sum about the Pole and Subtracted Debye Loss

The relaxation part χ = χ′ + iχ″ of a dielectric's relative permittivity obeys the Kramers–Kronig relation χ′(w) = (2/π) P∫ x χ″(x)/(x² − w²) dx, with x from 0 to ∞ and P denoting the principal value. Its kernel x/(x² − w²) has a pole at x = w. In the first theorem, w is the angular frequency at which χ′ is evaluated, and t is the distance in angular frequency from w to each of two points on opposite sides of it. In the second theorem, x and w are two different angular frequencies, each multiplied by the relaxation time of a single Debye relaxation of unit strength, for which χ′(x) = 1/(1 + x²) and χ″(x) = x/(1 + x²).
-/

open Real

namespace KramersKronigRelationKernelSumAbout

/-- The values of the Kramers–Kronig kernel at w + t and w − t, two points placed symmetrically about its pole, add up to 2w/(4w² − t²). -/
theorem kramers_kronig_kernel_sum_about_pole (t w : ℝ) (ht : 0 < t) (hw : 0 < w) (hne : (w + t) ^ 2 - w ^ 2 ≠ 0)
    (hne1 : (w - t) ^ 2 - w ^ 2 ≠ 0) (hne2 : 4 * w ^ 2 - t ^ 2 ≠ 0) :
    (w + t) / ((w + t) ^ 2 - w ^ 2) + (w - t) / ((w - t) ^ 2 - w ^ 2) = 2 * w / (4 * w ^ 2 - t ^ 2) := by
  grind

/-- For a Debye relaxation, the difference x χ″(x) − w χ″(w) divided by x² − w² equals the product χ′(x) χ′(w) of the real parts at the two frequencies. -/
theorem debye_subtracted_loss_quotient_eq_product_of_real_parts (x w : ℝ) (hx : 0 < x) (hw : 0 < w) (hne : x ^ 2 - w ^ 2 ≠ 0) :
    (x ^ 2 / (1 + x ^ 2) - w ^ 2 / (1 + w ^ 2)) / (x ^ 2 - w ^ 2) = 1 / ((1 + x ^ 2) * (1 + w ^ 2)) := by
  field_simp
  ring

end KramersKronigRelationKernelSumAbout
